import Mathlib

/-!
# Interfacial Cost and Nucleation Barrier of a Cap-Shaped Deposit

In electrodeposition at a cathodic overpotential η, a nucleus forms on the substrate as a spherical cap with radius of curvature r and contact angle θ; ct is cos θ, taken as positive. The energy per area between deposit and electrolyte is sg, and vw is the volume per atom in the deposit. By Young's law, covering the substrate with deposit instead of electrolyte changes the energy per area by −sg·ct. Depositing one atom into the bulk lowers the free energy by qq = zeη, where ze is the charge of the ion. The shape factor of the cap is ph = (2 + ct)(1 − ct)²/4. The interfacial energies and vw do not depend on the cap's size or on η, and strain energy is absent.
-/

open Real

namespace InterfacialCostAndNucleationBarrierOf

/-- The area of the cap's curved face minus ct times the area of its base equals 4πr² times the shape factor, written out in ct. -/
theorem curved_area_sub_cos_mul_base_area (r ct : ℝ) (hr : 0 < r) (hct : 0 < ct) :
    2 * π * r ^ 2 * (1 - ct) - ct * π * r ^ 2 * (1 - ct ^ 2) = 4 * π * r ^ 2 * (2 + ct) * (1 - ct) ^ 2 / 4 := by
  ring

/-- For a cap with radius of curvature 2·sg·vw/qq, the free energy of formation, interfacial cost minus the gain from deposition, equals 16π·sg³·vw²·ph/(3·qq²). -/
theorem formation_energy_at_critical_radius (sg vw qq ph : ℝ) (hsg : 0 < sg) (hvw : 0 < vw) (hqq : 0 < qq) (hph : 0 < ph) :
    ph * (4 * π * (2 * sg * vw / qq) ^ 2 * sg - 4 * π / 3 * (2 * sg * vw / qq) ^ 3 * qq / vw) = 16 * π * sg ^ 3 * vw ^ 2 * ph / (3 * qq ^ 2) := by
  field_simp
  ring

end InterfacialCostAndNucleationBarrierOf
